import Mathlib

/-!
# Density dependence and scaling of the width of the H₂ Raman line Q(1)

The Raman line Q(1) of H₂ is modelled with Langevin motion of the molecules and independent collisional dephasing. The coherence decays in time t as Φ(t) = exp[−Gd·t − (q·v/b)²(b·t − 1 + exp(−b·t))]. Here q is the magnitude of the pump minus Stokes wavevector, v = √(k_BT/m) the thermal speed, b the friction rate and Gd the dephasing rate. Both rates are proportional to density; r is a scale factor.

In the diffusion limit, (q·v/b)² ≪ 1, the line is Lorentzian with half width at half maximum W = Gd·x + Kd/x in angular frequency. Here x is the density divided by a reference density, Gd is now the dephasing rate at that reference density, and Kd = q²D₀, with D₀ the diffusion coefficient there. All quantities are positive.
-/

open Real

namespace DensityDependenceAndScalingOfThe

/-- The diffusion-limit half width W = Gd·x + Kd/x responds to a relative change of density as d ln W/d ln x = (x² − x∗²)/(x² + x∗²), where x∗² = Kd/Gd. -/
theorem log_derivative_of_diffusion_width_in_density (x Kd Gd : ℝ) (hx : 0 < x) (hKd : 0 < Kd) (hGd : 0 < Gd) :
    x * deriv (fun x ↦ log (Gd * x + Kd / x)) x = (x ^ 2 - Kd / Gd) / (x ^ 2 + Kd / Gd) := by
  have hder : HasDerivAt (fun x ↦ log (Gd * x + Kd / x)) _ x :=
    (((hasDerivAt_id' _).const_mul Gd).fun_add ((hasDerivAt_const _ Kd).fun_div (hasDerivAt_id' _) (by positivity))).log (by positivity)
  rw [hder.deriv]
  field_simp
  ring

/-- If the wavevector q, the friction rate b and the dephasing rate Gd are all multiplied by r, the decay exponent −ln Φ at time t/r equals the original exponent at time t. -/
theorem decay_exponent_invariant_under_wavevector_density_scaling (t b v q r Gd : ℝ) (ht : 0 < t) (hb : 0 < b) (hv : 0 < v) (hq : 0 < q) (hr : 0 < r)
    (hGd : 0 < Gd) :
    r * Gd * (t / r) + (r * q * v / (r * b)) ^ 2 * (r * b * t / r - 1 + exp ((-r) * b * t / r)) = Gd * t + (q * v / b) ^ 2 * (b * t - 1 + exp ((-b) * t)) := by
  field_simp

end DensityDependenceAndScalingOfThe
